import Mathlib

/-!
# Chain branching in silane oxidation: characteristic function, radical growth and removal by flow

Silane oxidizes in a uniform, isothermal ideal gas with constant reactant densities, mass-action kinetics, and no radical–radical reactions or wall losses. SiH₃ reacts with O₂ to SiH₃O and O (frequency ra = ka·ox) or terminates with O₂ and a third body (frequency rb = kb·ox·mm); ka, kb are rate coefficients, ox and mm the O₂ and total number densities. O, OH, SiH₃O react with SiH₄ at frequencies c3, c4, c5, each yielding SiH₃; O also yields OH.

Radical growth rates lam solve F(lam) = 0, where
F(lam) = lam+ra+rb−ra·G(lam),
G(lam) = c3/(lam+c3)·(1+c4/(lam+c4)) + c5/(lam+c5).

For a positive root lam, Ut sums the radical densities at time tt, weighted by the corresponding left eigenvector (SiH₃ weight 1); U0 is its initial value. src is the constant SiH₃ supply rate per volume, and wr the flow removal frequency (inverse residence time).
-/

open Real

namespace ChainBranchingInSilaneOxidationCharacteristic

/-- At zero growth rate the characteristic function equals the termination frequency minus twice the branching frequency: F(0) = rb − 2·ra. -/
theorem characteristic_function_at_zero (ra rb c3 c4 c5 : ℝ) (hra : 0 < ra) (hrb : 0 < rb) (hc3 : 0 < c3) (hc4 : 0 < c4)
    (hc5 : 0 < c5) (hne : 0 + c3 ≠ 0) (hne1 : 0 + c4 ≠ 0) (hne2 : 0 + c5 ≠ 0) :
    0 + ra + rb - ra * (c3 / (0 + c3) * (1 + c4 / (0 + c4)) + c5 / (0 + c5)) = rb - 2 * ra := by
  field_simp
  ring

/-- For positive lam, src, U0 and tt, the weighted radical density Ut = (U0 + src/lam)·exp(lam·tt) − src/lam has the time derivative lam·Ut + src. -/
theorem exponential_solution_satisfies_growth_equation (lam src tt U0 Ut : ℝ) (hlam : 0 < lam) (hsrc : 0 < src) (htt : 0 < tt) (hU0 : 0 < U0)
    (eUt : Ut = (U0 + src / lam) * exp (lam * tt) - src / lam) :
    deriv (fun tt ↦ (U0 + src / lam) * exp (lam * tt) - src / lam) tt = lam * Ut + src := by
  subst eUt
  have hder : HasDerivAt (fun tt ↦ (U0 + src / lam) * exp (lam * tt) - src / lam) _ tt :=
    (((hasDerivAt_id' _).const_mul lam).exp.const_mul (U0 + src / lam)).sub_const (src / lam)
  rw [hder.deriv]
  field_simp
  ring

/-- At time zero, the expression (U0 + src/lam)·exp(lam·tt) − src/lam for the weighted radical density equals U0. -/
theorem exponential_solution_initial_value (lam src U0 : ℝ) (hlam : 0 < lam) (hsrc : 0 < src) (hU0 : 0 < U0) :
    (U0 + src / lam) * exp (lam * 0) - src / lam = U0 := by
  norm_num

/-- The derivative of the characteristic function F with respect to lam, at lam = 0, is 1 + ra·(2/c3 + 1/c4 + 1/c5). -/
theorem characteristic_function_slope_at_zero (ra rb c3 c4 c5 : ℝ) (hra : 0 < ra) (hrb : 0 < rb) (hc3 : 0 < c3) (hc4 : 0 < c4)
    (hc5 : 0 < c5) (hne : 0 + c3 ≠ 0) (hne1 : 0 + c4 ≠ 0) (hne2 : 0 + c5 ≠ 0) :
    deriv (fun lam ↦ lam + ra + rb - ra * (c3 / (lam + c3) * (1 + c4 / (lam + c4)) + c5 / (lam + c5))) 0 = 1 + ra * (2 / c3 + 1 / c4 + 1 / c5) := by
  have hder : HasDerivAt (fun lam ↦ lam + ra + rb - ra * (c3 / (lam + c3) * (1 + c4 / (lam + c4)) + c5 / (lam + c5))) _ 0 :=
    (((hasDerivAt_id' _).add_const ra).add_const rb).fun_sub (((((hasDerivAt_const _ c3).fun_div ((hasDerivAt_id' _).add_const c3) (by positivity)).fun_mul (((hasDerivAt_const _ c4).fun_div ((hasDerivAt_id' _).add_const c4) (by positivity)).const_add 1)).fun_add ((hasDerivAt_const _ c5).fun_div ((hasDerivAt_id' _).add_const c5) (by positivity))).const_mul ra)
  rw [hder.deriv]
  field_simp
  ring

/-- With ra = ka·ox and rb = kb·ox·mm, the characteristic function at the flow removal frequency, F(wr), divided by kb·ox equals the total number density mm minus the quantity (ka/kb)·(G(wr) − 1) − wr/(kb·ox). -/
theorem characteristic_function_at_flow_frequency_as_density_difference (c3 c4 c5 wr ka kb ox mm : ℝ) (hc3 : 0 < c3) (hc4 : 0 < c4) (hc5 : 0 < c5) (hwr : 0 < wr)
    (hka : 0 < ka) (hkb : 0 < kb) (hox : 0 < ox) (hmm : 0 < mm) :
    (wr + ka * ox + kb * ox * mm - ka * ox * (c3 / (wr + c3) * (1 + c4 / (wr + c4)) + c5 / (wr + c5))) / (kb * ox) = mm - (ka / kb * (c3 / (wr + c3) * (1 + c4 / (wr + c4)) + c5 / (wr + c5) - 1) - wr / (kb * ox)) := by
  field_simp
  ring

end ChainBranchingInSilaneOxidationCharacteristic
